import Mathlib

/-!
# Co-motion functions of two strictly correlated electrons

Two electrons repel with the Coulomb energy 1/distance, in Hartree atomic units. In the strictly correlated state, the position of one fixes that of its partner through a co-motion function. This function must conserve the density, which integrates to 2. The slope of the strictly correlated potential is minus the partner's repulsive force.

In three dimensions, r > 0 is the distance from the centre, nsph = 3/(2π(1 + r³)²) is an example of a spherical density, and Nsph = 2r³/(1 + r³) is its cumulant, the number of electrons within radius r. The partner sits on the opposite side at radius 1/r.

On a line, x > 0 is one electron's position, n = 2/(π(1 + x²)) is the Lorentzian density there, and f = −1/x is the partner's position. The cumulant is 1 + (2/π) arctan x, and the potential for x > 0 is (π/2 − arctan x + x/(1 + x²))/2.
-/

open Real

namespace CoMotionFunctionsOfTwoStrictly

/-- For the spherical density nsph and r > 0, the radial density (4π × radius² × density) at the partner's radius 1/r, times the derivative of 1/r with respect to r, equals −4πr²·nsph. -/
theorem spherical_comotion_conserves_density (r nsph : ℝ) (hr : 0 < r) (ensph : nsph = 3 / (2 * π * (1 + r ^ 3) ^ 2)) :
    4 * π * (1 / r) ^ 2 * (3 / (2 * π * (1 + (1 / r) ^ 3) ^ 2)) * deriv (fun r ↦ 1 / r) r = (-4) * π * r ^ 2 * nsph := by
  subst ensph
  have hder : HasDerivAt (fun r ↦ 1 / r) _ r :=
    (hasDerivAt_const _ 1).fun_div (hasDerivAt_id' _) (by positivity)
  rw [hder.deriv]
  field_simp
  ring

/-- For r > 0, the cumulant of the spherical density at the partner's radius 1/r equals 2 − Nsph. -/
theorem spherical_cumulant_at_partner_eq_two_sub_cumulant (r Nsph : ℝ) (hr : 0 < r) (eNsph : Nsph = 2 * r ^ 3 / (1 + r ^ 3)) :
    2 * (1 / r) ^ 3 / (1 + (1 / r) ^ 3) = 2 - Nsph := by
  subst eNsph
  field_simp
  ring

/-- For x > 0, the derivative of the cumulant 1 + (2/π) arctan x with respect to x is the Lorentzian density n. -/
theorem lorentzian_cumulant_deriv_eq_density (x n : ℝ) (hx : 0 < x) (en : n = 2 / (π * (1 + x ^ 2))) :
    deriv (fun x ↦ 1 + 2 * arctan x / π) x = n := by
  subst en
  have hder : HasDerivAt (fun x ↦ 1 + 2 * arctan x / π) _ x :=
    (((hasDerivAt_id' _).arctan.const_mul 2).div_const π).const_add 1
  rw [hder.deriv]
  field_simp

/-- For x > 0, the Lorentzian density at the partner's position f = −1/x, times the derivative of −1/x with respect to x, equals the density n at x. -/
theorem lorentzian_comotion_conserves_density (x f n : ℝ) (hx : 0 < x) (hne : π * (1 + f ^ 2) ≠ 0) (ef : f = (-1) / x)
    (en : n = 2 / (π * (1 + x ^ 2))) :
    2 / (π * (1 + f ^ 2)) * deriv (fun x ↦ (-1) / x) x = n := by
  subst en ef
  have hder : HasDerivAt (fun x ↦ (-1) / x) _ x :=
    (hasDerivAt_const _ (-1)).fun_div (hasDerivAt_id' _) (by positivity)
  rw [hder.deriv]
  field_simp
  ring

/-- An electron at x > 0 and its partner at f = −1/x are a distance x − f = (1 + x²)/x apart. -/
theorem lorentzian_electron_separation (x f : ℝ) (hx : 0 < x) (ef : f = (-1) / x) :
    x - f = (1 + x ^ 2) / x := by
  subst ef
  field_simp
  ring

/-- For x > 0, the derivative of the potential (π/2 − arctan x + x/(1 + x²))/2 with respect to x equals −1/(x − f)², which is minus the Coulomb force from the partner at f = −1/x. -/
theorem lorentzian_potential_slope_eq_neg_partner_force (x f : ℝ) (hx : 0 < x) (hne : (x - f) ^ 2 ≠ 0) (ef : f = (-1) / x) :
    deriv (fun x ↦ (π / 2 - arctan x + x / (1 + x ^ 2)) / 2) x = (-1) / (x - f) ^ 2 := by
  subst ef
  have hder : HasDerivAt (fun x ↦ (π / 2 - arctan x + x / (1 + x ^ 2)) / 2) _ x :=
    (((hasDerivAt_id' _).arctan.const_sub (π / 2)).fun_add ((hasDerivAt_id' _).fun_div (((hasDerivAt_id' _).fun_pow 2).const_add 1) (by positivity))).div_const 2
  rw [hder.deriv]
  grind

end CoMotionFunctionsOfTwoStrictly
